import Mathlib

/-!
# Reversal rate and scattering parameter for electrons at random boundary planes

Free electrons of mass `mass` meet parallel boundary planes normal to x, at uncorrelated positions xₙ with mean spacing D. The potential is Σₙ s·δ(x − xₙ), with plane strength s; hb is ħ. Scattering reverses the wave-vector component kx, whose kinetic energy is hb²·kx²/(2·mass). The premises are the golden rule (lowest order in s, no interference between successive scattering events), the averaged squared matrix element s²/(L·D) in a periodic length L, and L/(2π) states per unit kx.

The electrons are degenerate, with a spherical Fermi surface of radius kf. Background scattering has mean free path l and relaxation time τ = mass·l/(hb·kf). With reversal rate W(kx), the occupation difference between kx and −kx decays at 2W. The scattering parameter α is defined by 2Wτ = α·kf/kx, so it equals 2Wτ at kx = kf. All variables are positive.
-/

open Real

namespace ReversalRateAndScatteringParameterFor

/-- The golden-rule product of 2π/hb, the squared matrix element s²/(L·D) and the state density L/(2π), divided by the derivative of the kinetic energy with respect to kx, equals the reversal rate W = mass·s²/(hb³·D·kx). -/
theorem golden_rule_reversal_rate (hb mass kx s D L : ℝ) (hhb : 0 < hb) (hmass : 0 < mass) (hkx : 0 < kx) (hs : 0 < s)
    (hD : 0 < D) (hL : 0 < L) (hne : deriv (fun kx ↦ hb ^ 2 * kx ^ 2 / (2 * mass)) kx ≠ 0) :
    2 * π / hb * (s ^ 2 / (L * D)) * (L / (2 * π)) / deriv (fun kx ↦ hb ^ 2 * kx ^ 2 / (2 * mass)) kx = mass * s ^ 2 / (hb ^ 3 * D * kx) := by
  have hder : HasDerivAt (fun kx ↦ hb ^ 2 * kx ^ 2 / (2 * mass)) _ kx :=
    (((hasDerivAt_id' _).fun_pow 2).const_mul (hb ^ 2)).div_const (2 * mass)
  rw [hder.deriv]
  field_simp
  ring

/-- The background relaxation time mass·l/(hb·kf) times twice the reversal rate at kx = kf equals 2·(l/D)·(mass·s/(hb²·kf))², the scattering parameter α. -/
theorem scattering_parameter_from_reversal_rate (hb mass s D kf l : ℝ) (hhb : 0 < hb) (hmass : 0 < mass) (hs : 0 < s) (hD : 0 < D)
    (hkf : 0 < kf) (hl : 0 < l) :
    mass * l / (hb * kf) * 2 * mass * s ^ 2 / (hb ^ 3 * D * kf) = 2 * (l / D) * (mass * s / (hb ^ 2 * kf)) ^ 2 := by
  ring

end ReversalRateAndScatteringParameterFor
